import Mathlib

/-!
# Trailing and leading responses to a sinusoidal composition in sputter depth profiling

A GaAs/AlAs superlattice whose Al fraction varies sinusoidally with depth is sputter profiled. The deviation of the Al fraction from its mean, divided by its amplitude, is cos(kz), where z is the depth into the sample and k = 2π/P for the period P. Two separate stages act on this input. In the trailing stage, a uniformly mixed zone of thickness L travels with the eroded surface, z is the depth of its lower boundary, and its output ytrail obeys y + L dy/dz = cos(kz). In the leading stage, the signal ylead is an average over the material ahead of z, with weight exp(−v/L)/L at distance v, and obeys y − L dy/dz = cos(kz). Both outputs are deviations from the mean on the same scale as the input.
-/

open Real

namespace TrailingAndLeadingResponsesToA

/-- The profile (cos(kz) + kL sin(kz))/(1 + k²L²) satisfies the balance equation of the mixed zone, y + L dy/dz = cos(kz). -/
theorem trailing_sinusoid_satisfies_mixed_zone_balance (k L z ytrail : ℝ) (hk : 0 < k) (hL : 0 < L) (hz : 0 < z)
    (eytrail : ytrail = (cos (k * z) + k * L * sin (k * z)) / (1 + k ^ 2 * L ^ 2)) :
    ytrail + L * deriv (fun z ↦ (cos (k * z) + k * L * sin (k * z)) / (1 + k ^ 2 * L ^ 2)) z = cos (k * z) := by
  subst eytrail
  have hder : HasDerivAt (fun z ↦ (cos (k * z) + k * L * sin (k * z)) / (1 + k ^ 2 * L ^ 2)) _ z :=
    (((hasDerivAt_id' _).const_mul k).cos.fun_add (((hasDerivAt_id' _).const_mul k).sin.const_mul (k * L))).div_const (1 + k ^ 2 * L ^ 2)
  rw [hder.deriv]
  field_simp
  ring

/-- The profile (cos(kz) − kL sin(kz))/(1 + k²L²) satisfies the equation of the leading stage, y − L dy/dz = cos(kz). -/
theorem leading_sinusoid_satisfies_look_ahead_equation (k L z ylead : ℝ) (hk : 0 < k) (hL : 0 < L) (hz : 0 < z)
    (eylead : ylead = (cos (k * z) - k * L * sin (k * z)) / (1 + k ^ 2 * L ^ 2)) :
    ylead - L * deriv (fun z ↦ (cos (k * z) - k * L * sin (k * z)) / (1 + k ^ 2 * L ^ 2)) z = cos (k * z) := by
  subst eylead
  have hder : HasDerivAt (fun z ↦ (cos (k * z) - k * L * sin (k * z)) / (1 + k ^ 2 * L ^ 2)) _ z :=
    (((hasDerivAt_id' _).const_mul k).cos.fun_sub (((hasDerivAt_id' _).const_mul k).sin.const_mul (k * L))).div_const (1 + k ^ 2 * L ^ 2)
  rw [hder.deriv]
  field_simp
  ring

end TrailingAndLeadingResponsesToA
